import Mathlib

/-!
# Structure factor of an Ising alloy in the high-temperature expansion

A binary alloy is modelled by nearest-neighbour Ising spins s = ±1 on a Bravais lattice with cubic symmetry. Independent spins of mean mm are standardised as u = (s−mm)/√(1−mm²), and each bond is weighted by 1+t·uᵢuⱼ. Put γ = −2mm/√(1−mm²); gs stands for γ². Each site has qq neighbours, and pp is the number of bond triangles divided by the number of sites, so each bond lies in g = 6pp/qq triangles.

Through third order in t, the structure factor (the Fourier transform of the Warren–Cowley parameters) is taken as
S = 1 + λt + (λ²−qq)t² + [λ³−(2qq−1−g·gs)λ−6pp]t³,
where λ(k) sums exp(ik·b) over neighbour vectors b, so λ(0) = qq. The third-order series for S(0) is called chigen.

On the fcc lattice with cube edge a, λ = 4(C₁C₂+C₂C₃+C₃C₁) with Cⱼ = cos(kⱼa/2); y stands for k₂a.
-/

open Real

namespace StructureFactorOfAnIsingAlloy

/-- For a mean spin 0 < mm < 1, the value u = (1−mm)/√(1−mm²) of the standardised spin at s = +1 satisfies u² = 1 + γu. -/
theorem standardised_up_spin_sq_eq_one_add_gamma_mul (mm : ℝ) (hmm : 0 < mm) (hne : √(1 - mm ^ 2) ≠ 0) :
    ((1 - mm) / √(1 - mm ^ 2)) ^ 2 = 1 - 2 * mm / √(1 - mm ^ 2) * (1 - mm) / √(1 - mm ^ 2) := by
  grind

/-- At λ = qq, its value for k = 0, and with g = 6pp/qq, the third-order expression for S equals 1 + qq·t + qq(qq−1)t² + [qq(qq−1)² − 6pp + 6pp·gs]t³. -/
theorem third_order_structure_factor_at_zero_wave_vector (t qq pp gs chigen : ℝ) (hqq : 0 < qq) (hpp : 0 < pp) (hgs : 0 < gs)
    (echigen : chigen = 1 + qq * t + qq * (qq - 1) * t ^ 2 + (qq * (qq - 1) ^ 2 - 6 * pp + 6 * pp * gs) * t ^ 3) :
    1 + qq * t + (qq ^ 2 - qq) * t ^ 2 + (qq ^ 3 - (2 * qq - 1 - 6 * pp * gs / qq) * qq - 6 * pp) * t ^ 3 = chigen := by
  subst echigen
  field_simp
  ring

/-- On the fcc lattice, the neighbour sum λ equals −4 at every point of the line k = (2π/a, y/a, 0). -/
theorem fcc_neighbour_sum_eq_neg_four_along_line (y : ℝ) :
    4 * (cos (2 * π / 2) * cos (y / 2) + cos (y / 2) * cos (0 / 2) + cos (0 / 2) * cos (2 * π / 2)) = -4 := by
  norm_num

end StructureFactorOfAnIsingAlloy
